import Mathlib

/-!
# Build-up of additive by-products in a copper plating bath with bleed and feed

Breakdown products of the additive SPS accumulate in a well-mixed copper plating bath and are lumped into one species. They are generated at the constant rate Gs (mass per time, whole bath) and lost only through the bleed. A feed free of by-product keeps the bath volume Vs fixed, and a fresh bath contains none.

With a continuous, constant bleed Bs (volume per time), the mass concentration C obeys Vs·dC/dt = Gs − Bs·C. Cs denotes the build-up curve (Gs/Bs)·(1 − exp(−Bs·t/Vs)) at time t; its plateau is Gs/Bs.

Alternatively, a fraction fs of the bath is replaced instantly after each time interval ds, giving the mean bleed Bmean = fs·Vs/ds. The concentration P just before an exchange then becomes (1 − fs)·P + Gs·ds/Vs just before the next.
-/

open Real

namespace BuildUpOfAdditiveByProducts

/-- At every time t > 0 the build-up curve satisfies the mass balance: the bath volume times the rate of change of the concentration equals the generation Gs minus the bleed loss Bs·Cs. -/
theorem buildup_curve_satisfies_mass_balance (t Gs Bs Vs Cs : ℝ) (ht : 0 < t) (hGs : 0 < Gs) (hBs : 0 < Bs) (hVs : 0 < Vs)
    (eCs : Cs = Gs / Bs * (1 - exp ((-Bs) * t / Vs))) :
    Vs * deriv (fun t ↦ Gs / Bs * (1 - exp ((-Bs) * t / Vs))) t = Gs - Bs * Cs := by
  subst eCs
  have hder : HasDerivAt (fun t ↦ Gs / Bs * (1 - exp ((-Bs) * t / Vs))) _ t :=
    ((((hasDerivAt_id' _).const_mul (-Bs)).div_const Vs).exp.const_sub 1).const_mul (Gs / Bs)
  rw [hder.deriv]
  field_simp
  ring

/-- The build-up curve gives zero by-product concentration at t = 0, as in a fresh bath. -/
theorem buildup_curve_starts_at_zero (Gs Bs Vs : ℝ) (hGs : 0 < Gs) (hBs : 0 < Bs) (hVs : 0 < Vs) :
    Gs / Bs * (1 - exp ((-Bs) * 0 / Vs)) = 0 := by
  norm_num

/-- Along the build-up curve, for t > 0, the time derivative of the deficit Gs/Bs − Cs below the plateau equals −Bs/Vs times that deficit. -/
theorem deficit_from_plateau_obeys_first_order_decay (t Gs Bs Vs Cs : ℝ) (ht : 0 < t) (hGs : 0 < Gs) (hBs : 0 < Bs) (hVs : 0 < Vs)
    (eCs : Cs = Gs / Bs * (1 - exp ((-Bs) * t / Vs))) :
    deriv (fun t ↦ Gs / Bs - Gs / Bs * (1 - exp ((-Bs) * t / Vs))) t = (-(Bs / Vs)) * (Gs / Bs - Cs) := by
  subst eCs
  have hder : HasDerivAt (fun t ↦ Gs / Bs - Gs / Bs * (1 - exp ((-Bs) * t / Vs))) _ t :=
    (((((hasDerivAt_id' _).const_mul (-Bs)).div_const Vs).exp.const_sub 1).const_mul (Gs / Bs)).const_sub (Gs / Bs)
  rw [hder.deriv]
  ring

/-- With the bleed in portions, the pre-exchange concentration Gs/Bmean is unchanged by one cycle: replacing the fraction fs and then generating by-product for the interval ds returns it to Gs/Bmean. -/
theorem generation_over_mean_bleed_is_fixed_point_of_exchange_cycle (Gs Vs ds fs Bmean : ℝ) (hGs : 0 < Gs) (hVs : 0 < Vs) (hds : 0 < ds) (hfs : 0 < fs)
    (eBmean : Bmean = fs * Vs / ds) :
    (1 - fs) * Gs / Bmean + Gs * ds / Vs = Gs / Bmean := by
  subst eBmean
  field_simp
  ring

end BuildUpOfAdditiveByProducts
